import Mathlib

/-!
# Cubic error of the linear two-bias overlay estimator

Two pads of an overlay target each hold two superposed gratings of pitch P, displaced by w+s and w−s, where w is the overlay and s the bias. At displacement x a pad gives a noise-free diffraction asymmetry A(x). From the readings A₊ = A(w+s) and A₋ = A(w−s), the linear estimator of the overlay is s(A₊+A₋)/(A₊−A₋). For A proportional to sin(kx), with k = 2π/P, its leading error is the cubic E₃ = k²w(w²−s²)/3. Where a window of overlays is considered, w is its upper edge.

Ks is the slope of a signal proportional to x, and r is the ratio of an odd signal's cubic coefficient to its linear one. The symbol bs is the amplitude of a second harmonic relative to the fundamental; this harmonic multiplies E₃ by f = (1+8·bs)/(1+2·bs). All parameters are taken positive.
-/

open Real

namespace CubicErrorOfTheLinearTwo

/-- For the signal A(x) = Ks·x, the linear estimator returns the overlay w exactly. -/
theorem estimator_exact_for_proportional_signal (w s Ks : ℝ) (hw : 0 < w) (hs : 0 < s) (hKs : 0 < Ks)
    (hne : Ks * (w + s) - Ks * (w - s) ≠ 0) :
    s * (Ks * (w + s) + Ks * (w - s)) / (Ks * (w + s) - Ks * (w - s)) = w := by
  grind

/-- At the overlay s/√3, the cubic error E₃ equals −2k²s³/(9√3). -/
theorem cubic_error_at_overlay_bias_div_sqrt_three (k s : ℝ) (hk : 0 < k) (hs : 0 < s) :
    k ^ 2 * (s / √3) * ((s / √3) ^ 2 - s ^ 2) / 3 = (-2) * k ^ 2 * s ^ 3 / (9 * √3) := by
  field_simp
  rw [Real.sq_sqrt (by positivity)]
  ring

/-- With the bias w/2, the cubic error at the window edge w equals k²w³/4. -/
theorem cubic_edge_error_for_bias_half_of_edge (k w : ℝ) (hk : 0 < k) (hw : 0 < w) :
    k ^ 2 * w * (w ^ 2 - (w / 2) ^ 2) / 3 = k ^ 2 * w ^ 3 / 4 := by
  ring

/-- With the bias (√3/2)·w, the cubic error at the window edge w equals k²w³/12. -/
theorem cubic_edge_error_for_bias_sqrt_three_halves_of_edge (k w : ℝ) (hk : 0 < k) (hw : 0 < w) :
    k ^ 2 * w * (w ^ 2 - (√3 * w / 2) ^ 2) / 3 = k ^ 2 * w ^ 3 / 12 := by
  field_simp
  rw [Real.sq_sqrt (by positivity)]
  ring

/-- For the signal A(x) = x + r·x³, the sum A₊ + A₋ of the two readings is 2w(1 + r(w² + 3s²)). -/
theorem sum_of_readings_for_cubic_signal (w s r : ℝ) (hw : 0 < w) (hs : 0 < s) (hr : 0 < r) :
    w + s + r * (w + s) ^ 3 + (w - s) + r * (w - s) ^ 3 = 2 * w * (1 + r * (w ^ 2 + 3 * s ^ 2)) := by
  ring

/-- For the signal A(x) = x + r·x³, the difference A₊ − A₋ of the two readings is 2s(1 + r(3w² + s²)). -/
theorem difference_of_readings_for_cubic_signal (w s r : ℝ) (hw : 0 < w) (hs : 0 < s) (hr : 0 < r) :
    w + s + r * (w + s) ^ 3 - (w - s) - r * (w - s) ^ 3 = 2 * s * (1 + r * (3 * w ^ 2 + s ^ 2)) := by
  ring

/-- The derivative of the signal sin(kx) + bs·sin(2kx) with respect to the displacement x is k(1 + 2·bs) at x = 0. -/
theorem slope_at_origin_with_second_harmonic (k bs : ℝ) (hk : 0 < k) (hbs : 0 < bs) :
    deriv (fun x ↦ sin (k * x) + bs * sin (2 * k * x)) 0 = k * (1 + 2 * bs) := by
  have hder : HasDerivAt (fun x ↦ sin (k * x) + bs * sin (2 * k * x)) _ 0 :=
    ((hasDerivAt_id' _).const_mul k).sin.fun_add (((hasDerivAt_id' _).const_mul (2 * k)).sin.const_mul bs)
  rw [hder.deriv]
  simp
  ring

/-- For a positive relative amplitude bs of the second harmonic, the factor f = (1 + 8·bs)/(1 + 2·bs) exceeds 1 by 6·bs/(1 + 2·bs). -/
theorem second_harmonic_error_factor_minus_one (bs : ℝ) (hbs : 0 < bs) :
    (1 + 8 * bs) / (1 + 2 * bs) - 1 = 6 * bs / (1 + 2 * bs) := by
  field_simp
  ring

end CubicErrorOfTheLinearTwo
